import Mathlib

/-!
# Nitrogen atoms in a cylindrical port with a recombining wall

Dilute nitrogen atoms diffuse in a carrier gas along a straight cylindrical port and recombine only on its wall, in a steady state. At the wall their velocity distribution is a Maxwell distribution plus a part odd in the normal velocity.

An atom striking the wall is lost with probability g. The mean thermal speed is v, and sg is the wall velocity: the net flux into the wall divided by the atom density next to it.

D is the diffusivity of the atoms, k the first-order loss rate of their section-averaged density, and u the uniform carrier velocity, positive into the port.

For stagnant gas in a port of length ell, closed by a recombining end plate, x is the distance from the mouth, a the axial constant √(k/D), and et the wall velocity divided by D · a.
-/

open Real

namespace NitrogenAtomsInACylindricalPort

/-- The wall velocity g · v / (2(2 − g)) satisfies the wall flux balance per unit density, sg · (1 − g/2) = g · v / 4. -/
theorem wall_velocity_satisfies_flux_balance (v g sg : ℝ) (hv : 0 < v) (hg : 0 < g) (hne : 2 * (2 - g) ≠ 0)
    (esg : sg = g * v / (2 * (2 - g))) :
    sg * (1 - g / 2) = g * v / 4 := by
  subst esg
  grind

/-- If the wall velocity is sg = g · v / (2(2 − g)), the recombination coefficient g is recovered from it as 4 · sg / (v + 2 · sg). -/
theorem recombination_coefficient_from_wall_velocity (v g sg : ℝ) (hv : 0 < v) (hg : 0 < g) (hne : 2 * (2 - g) ≠ 0) (hne1 : v + 2 * sg ≠ 0)
    (esg : sg = g * v / (2 * (2 - g))) :
    4 * sg / (v + 2 * sg) = g := by
  subst esg
  grind

/-- The derivative of the axial decay constant (√(u² + 4kD) − u) / (2D) with respect to the carrier velocity u is −1/(2D) at u = 0. -/
theorem deriv_decay_constant_at_zero_flow (D k : ℝ) (hD : 0 < D) (hk : 0 < k) :
    deriv (fun u ↦ (√(u ^ 2 + 4 * k * D) - u) / (2 * D)) 0 = (-1) / (2 * D) := by
  have hder : HasDerivAt (fun u ↦ (√(u ^ 2 + 4 * k * D) - u) / (2 * D)) _ 0 :=
    (((((hasDerivAt_id' _).fun_pow 2).add_const (4 * k * D)).sqrt (by positivity)).fun_sub (hasDerivAt_id' _)).div_const (2 * D)
  rw [hder.deriv]
  ring

/-- For the closed-port density profile, scaled to its value at the mouth, the diffusive flux into the end plate at x = ell equals the wall velocity D · a · et times the density there. -/
theorem closed_port_profile_satisfies_end_plate_condition (D a et ell : ℝ) (hD : 0 < D) (ha : 0 < a) (het : 0 < et) (hell : 0 < ell) :
    (-D) * deriv (fun x ↦ (cosh (a * (ell - x)) + et * sinh (a * (ell - x))) / (cosh (a * ell) + et * sinh (a * ell))) ell = D * a * et * ((cosh (a * (ell - ell)) + et * sinh (a * (ell - ell))) / (cosh (a * ell) + et * sinh (a * ell))) := by
  have hder : HasDerivAt (fun x ↦ (cosh (a * (ell - x)) + et * sinh (a * (ell - x))) / (cosh (a * ell) + et * sinh (a * ell))) _ ell :=
    ((((hasDerivAt_id' _).const_sub ell).const_mul a).cosh.fun_add ((((hasDerivAt_id' _).const_sub ell).const_mul a).sinh.const_mul et)).div_const (cosh (a * ell) + et * sinh (a * ell))
  rw [hder.deriv]
  simp
  ring

end NitrogenAtomsInACylindricalPort
